import Mathlib

/-!
# Image dipoles and barrier perturbation in inelastic electron tunnelling

An electron tunnels through a rectangular barrier between two metal electrodes and interacts with the dipole of a molecule adsorbed at one of them. The dipole sits at height a above the metal surface and has an image at height −a. A normal dipole has an image of equal direction, a parallel dipole one of opposite direction. The electron is at height z above the surface and at lateral distance r from the dipole. The potentials are written without their common prefactor, the dipole moment divided by 4πε, where ε is the permittivity; for the parallel dipole, the lateral displacement is taken along the dipole. In the tunnelling exponent, mm is the electron mass, ph is the barrier height above the Fermi level, and u is the electron's potential energy in the dipole field. The square root √(2·mm·(ph + u)) is ħ times the local decay constant.
-/

open Real

namespace ImageDipolesAndBarrierPerturbationIn

/-- At the metal surface, z = 0, the potential terms of a normal dipole at height a and of its image add up to zero. -/
theorem normal_dipole_and_image_potential_zero_at_surface (r a : ℝ) (hr : 0 < r) (ha : 0 < a) (hne : (√((0 - a) ^ 2 + r ^ 2)) ^ 3 ≠ 0)
    (hne1 : (√((0 + a) ^ 2 + r ^ 2)) ^ 3 ≠ 0) :
    (0 - a) / (√((0 - a) ^ 2 + r ^ 2)) ^ 3 + (0 + a) / (√((0 + a) ^ 2 + r ^ 2)) ^ 3 = 0 := by
  ring

/-- For a normal dipole at height zero, the potential terms of the dipole and its image add up to 2z/(z² + r²)^(3/2), twice the term of a single dipole. -/
theorem normal_dipole_and_image_potential_doubles_at_zero_height (z r : ℝ) (hz : 0 < z) (hr : 0 < r) (hne : (√((z - 0) ^ 2 + r ^ 2)) ^ 3 ≠ 0)
    (hne1 : (√((z + 0) ^ 2 + r ^ 2)) ^ 3 ≠ 0) :
    (z - 0) / (√((z - 0) ^ 2 + r ^ 2)) ^ 3 + (z + 0) / (√((z + 0) ^ 2 + r ^ 2)) ^ 3 = 2 * z / (√(z ^ 2 + r ^ 2)) ^ 3 := by
  ring

/-- For a dipole parallel to the surface at height zero, the potential terms of the dipole and its opposite image cancel. -/
theorem parallel_dipole_and_image_potential_cancels_at_zero_height (z r : ℝ) (hz : 0 < z) (hr : 0 < r) (hne : (√((z - 0) ^ 2 + r ^ 2)) ^ 3 ≠ 0)
    (hne1 : (√((z + 0) ^ 2 + r ^ 2)) ^ 3 ≠ 0) :
    r / (√((z - 0) ^ 2 + r ^ 2)) ^ 3 - r / (√((z + 0) ^ 2 + r ^ 2)) ^ 3 = 0 := by
  ring

/-- The derivative of √(2·mm·(ph + u)) with respect to the potential energy u, taken at u = 0, is √(2·mm·ph)/(2·ph). -/
theorem deriv_wkb_root_at_zero_perturbation (mm ph : ℝ) (hmm : 0 < mm) (hph : 0 < ph) :
    deriv (fun u ↦ √(2 * mm * (ph + u))) 0 = √(2 * mm * ph) / (2 * ph) := by
  have hder : HasDerivAt (fun u ↦ √(2 * mm * (ph + u))) _ 0 :=
    (((hasDerivAt_id' _).const_add ph).const_mul (2 * mm)).sqrt (by positivity)
  rw [hder.deriv]
  grind

end ImageDipolesAndBarrierPerturbationIn
